import Mathlib

/-!
# Growth rate and threshold parameter of the collisionless Simon–Hoh instability

A small electrostatic wave travels along the E×B drift in a collisionless, quasineutral plasma slab modelling a magnetron discharge. Electrons are isothermal and inertialess; ions are cold, singly charged, unmagnetised and at rest in the unperturbed state.

Es is the steady electric field along x, Bs the strength of the perpendicular magnetic field, and Ls the density gradient length (density ∝ exp(x/Ls)); all are uniform. Ms is the ion mass, es the elementary charge, ks the wavenumber, Te the electron temperature as an energy, and sf a factor multiplying the ion mass. All these are positive.

Ss = 4·Ms·Es/(es·Bs²·Ls) is Es/Ls divided by its instability threshold es·Bs²/(4·Ms). The quantity gq = ks²·(es·Es·Ls/Ms − (es·Bs·Ls/(2·Ms))²), taken as given from the dispersion relation, is the square of the growth rate γ when Ss > 1. The electron drift speed is v₀ = Es/Bs.
-/

open Real

namespace GrowthRateAndThresholdParameterOf

/-- The quantity gq, the squared growth rate of a growing wave, equals (ks·v₀)²·4(Ss − 1)/Ss², where v₀ = Es/Bs. -/
theorem squared_growth_rate_in_terms_of_drift_and_threshold_ratio (Bs Ls Es Ms es ks Ss gq : ℝ) (hBs : 0 < Bs) (hLs : 0 < Ls) (hEs : 0 < Es) (hMs : 0 < Ms)
    (hes : 0 < es) (hks : 0 < ks) (eSs : Ss = 4 * Ms * Es / (es * Bs ^ 2 * Ls))
    (egq : gq = ks ^ 2 * (es * Es * Ls / Ms - (es * Bs * Ls / (2 * Ms)) ^ 2)) :
    gq = (ks * Es / Bs) ^ 2 * 4 * (Ss - 1) / Ss ^ 2 := by
  subst egq eSs
  field_simp
  ring

/-- For gq ≠ 0 and Ss ≠ 1, Es·(∂gq/∂Es)/(2·gq) = Ss/(2(Ss − 1)), with Bs, Ls, Ms, es and ks held fixed. For a growing wave, with γ = √gq, the left side is ∂ln γ/∂ln Es. -/
theorem derivative_of_log_growth_rate_wrt_log_electric_field (Bs Ls Es Ms es ks Ss gq : ℝ) (hBs : 0 < Bs) (hLs : 0 < Ls) (hEs : 0 < Es) (hMs : 0 < Ms)
    (hes : 0 < es) (hks : 0 < ks) (hne : 2 * gq ≠ 0) (hne1 : 2 * (Ss - 1) ≠ 0)
    (eSs : Ss = 4 * Ms * Es / (es * Bs ^ 2 * Ls))
    (egq : gq = ks ^ 2 * (es * Es * Ls / Ms - (es * Bs * Ls / (2 * Ms)) ^ 2)) :
    Es * deriv (fun Es ↦ ks ^ 2 * (es * Es * Ls / Ms - (es * Bs * Ls / (2 * Ms)) ^ 2)) Es / (2 * gq) = Ss / (2 * (Ss - 1)) := by
  subst egq eSs
  have hder : HasDerivAt (fun Es ↦ ks ^ 2 * (es * Es * Ls / Ms - (es * Bs * Ls / (2 * Ms)) ^ 2)) _ Es :=
    (((((hasDerivAt_id' _).const_mul es).mul_const Ls).div_const Ms).sub_const ((es * Bs * Ls / (2 * Ms)) ^ 2)).const_mul (ks ^ 2)
  rw [hder.deriv]
  field_simp
  ring

/-- For gq ≠ 0 and Ss ≠ 1, replacing the ion mass Ms by sf·Ms multiplies gq by (sf·Ss − 1)/(sf²·(Ss − 1)), where Ss belongs to the original mass. When the wave grows for both masses, this is the ratio of the squared growth rates. -/
theorem squared_growth_rate_ratio_under_ion_mass_scaling (Bs Ls Es Ms es ks sf Ss gq : ℝ) (hBs : 0 < Bs) (hLs : 0 < Ls) (hEs : 0 < Es)
    (hMs : 0 < Ms) (hes : 0 < es) (hks : 0 < ks) (hsf : 0 < sf) (hne : gq ≠ 0)
    (hne1 : sf ^ 2 * (Ss - 1) ≠ 0) (eSs : Ss = 4 * Ms * Es / (es * Bs ^ 2 * Ls))
    (egq : gq = ks ^ 2 * (es * Es * Ls / Ms - (es * Bs * Ls / (2 * Ms)) ^ 2)) :
    ks ^ 2 * (es * Es * Ls / (sf * Ms) - (es * Bs * Ls / (2 * (sf * Ms))) ^ 2) / gq = (sf * Ss - 1) / (sf ^ 2 * (Ss - 1)) := by
  subst egq eSs
  field_simp
  ring

/-- With the drift frequency ω∗ = ks·Te/(es·Bs·Ls) and the squared ion sound speed cₛ² = Te/Ms, the ratio 4·ks·v₀·ω∗/(ks²·cₛ²) equals Ss, which contains neither Te nor ks. -/
theorem electron_temperature_cancels_from_threshold_ratio (Te Bs Ls Es Ms es ks Ss : ℝ) (hTe : 0 < Te) (hBs : 0 < Bs) (hLs : 0 < Ls) (hEs : 0 < Es)
    (hMs : 0 < Ms) (hes : 0 < es) (hks : 0 < ks)
    (eSs : Ss = 4 * Ms * Es / (es * Bs ^ 2 * Ls)) :
    4 * ks * (Es / Bs) * (ks * Te / (es * Bs * Ls)) / (ks ^ 2 * Te / Ms) = Ss := by
  subst eSs
  field_simp

end GrowthRateAndThresholdParameterOf
